import Mathlib

/-!
# The electrophilicity index and the electron affinity

A molecule with fixed nuclei has ionisation energy Ip and electron affinity Af, physically with Ip > Af > 0. Its energy change on gaining x electrons is modelled by the parabola ΔE(x) = mug·x + etag·x²/2, where mug = −(Ip + Af)/2 is the chemical potential and etag = Ip − Af is the hardness, defined without a factor 1/2. The parabola has its vertex at the electron gain xg = −mug/etag, and wg = (Ip + Af)²/(8(Ip − Af)) is the electrophilicity index.

In a one-orbital model, ep is the orbital energy and u > 0 is the repulsion between two electrons in that orbital. Zero, one and two electrons have energies 0, ep and 2·ep + u. Taking the one-electron states as neutral gives Ip = −ep and Af = −ep − u. The model's index is wm = (2·ep + u)²/(8u).
-/

open Real

namespace TheElectrophilicityIndexAndTheElectron

/-- At x = −1, the loss of one electron, the energy parabola equals the ionisation energy. -/
theorem parabola_at_cation_eq_ionisation_energy (Ip Af : ℝ) (hIp : 0 < Ip) (hAf : 0 < Af) :
    (-(Ip + Af)) / 2 * (-1) + (Ip - Af) * (-1) ^ 2 / 2 = Ip := by
  ring

/-- At x = 1, the gain of one electron, the energy parabola equals minus the electron affinity. -/
theorem parabola_at_anion_eq_neg_affinity (Ip Af : ℝ) (hIp : 0 < Ip) (hAf : 0 < Af) :
    (-(Ip + Af)) / 2 * 1 + (Ip - Af) * 1 ^ 2 / 2 = -Af := by
  ring

/-- The depth of the parabola at its vertex, −ΔE(xg), equals the electrophilicity index. -/
theorem parabola_depth_at_vertex_eq_index (Ip Af wg etag mug xg : ℝ) (hIp : 0 < Ip) (hAf : 0 < Af) (hne : 8 * (Ip - Af) ≠ 0)
    (hne1 : etag ≠ 0) (ewg : wg = (Ip + Af) ^ 2 / (8 * (Ip - Af))) (eetag : etag = Ip - Af)
    (emug : mug = (-(Ip + Af)) / 2) (exg : xg = (-mug) / etag) :
    -((-(Ip + Af)) / 2 * xg + (Ip - Af) * xg ^ 2 / 2) = wg := by
  subst exg emug eetag ewg
  field_simp
  ring

/-- The squared chemical potential divided by twice the hardness equals the electrophilicity index. -/
theorem index_from_chemical_potential_and_hardness (Ip Af etag mug wg : ℝ) (hIp : 0 < Ip) (hAf : 0 < Af) (hne : 8 * (Ip - Af) ≠ 0)
    (hne1 : 2 * etag ≠ 0) (eetag : etag = Ip - Af) (emug : mug = (-(Ip + Af)) / 2)
    (ewg : wg = (Ip + Af) ^ 2 / (8 * (Ip - Af))) :
    mug ^ 2 / (2 * etag) = wg := by
  subst ewg emug eetag
  field_simp
  ring

/-- With the one-orbital values Ip = −ep and Af = −ep − u, the general formula for the electrophilicity index gives (2·ep + u)²/(8u). -/
theorem index_of_one_orbital_model (ep u wm : ℝ) (hu : 0 < u) (hne : 8 * ((-ep) - ((-ep) - u)) ≠ 0)
    (ewm : wm = (2 * ep + u) ^ 2 / (8 * u)) :
    ((-ep) + ((-ep) - u)) ^ 2 / (8 * ((-ep) - ((-ep) - u))) = wm := by
  subst ewm
  ring

/-- The electrophilicity index minus the electron affinity equals half the hardness times (1 − xg)², the squared distance in electron number between the vertex and the anion. -/
theorem index_minus_affinity_from_vertex_position (Ip Af etag wg mug xg : ℝ) (hIp : 0 < Ip) (hAf : 0 < Af) (hne : 8 * (Ip - Af) ≠ 0)
    (hne1 : etag ≠ 0) (eetag : etag = Ip - Af) (ewg : wg = (Ip + Af) ^ 2 / (8 * (Ip - Af)))
    (emug : mug = (-(Ip + Af)) / 2) (exg : xg = (-mug) / etag) :
    wg - Af = etag * (1 - xg) ^ 2 / 2 := by
  subst exg emug ewg eetag
  field_simp
  ring

/-- The electrophilicity index minus the electron affinity equals 9(Af − Ip/3)²/(8(Ip − Af)). -/
theorem index_minus_affinity_from_ionisation_energy_and_affinity (Ip Af wg : ℝ) (hIp : 0 < Ip) (hAf : 0 < Af) (hne : 8 * (Ip - Af) ≠ 0)
    (ewg : wg = (Ip + Af) ^ 2 / (8 * (Ip - Af))) :
    wg - Af = 9 * (Af - Ip / 3) ^ 2 / (8 * (Ip - Af)) := by
  subst ewg
  grind

/-- When the ionisation energy is three times the electron affinity, the vertex lies at a gain of exactly one electron. -/
theorem vertex_at_anion_when_affinity_is_third_of_ionisation_energy (Af : ℝ) (hAf : 0 < Af) (hne : 3 * Af - Af ≠ 0) :
    (-((-(3 * Af + Af)) / 2)) / (3 * Af - Af) = 1 := by
  field_simp
  ring

/-- The electron gain at the vertex minus 1/2 equals the electron affinity divided by the hardness Ip − Af. -/
theorem vertex_offset_from_half_electron (Ip Af etag mug xg : ℝ) (hIp : 0 < Ip) (hAf : 0 < Af) (hne : etag ≠ 0)
    (hne1 : Ip - Af ≠ 0) (eetag : etag = Ip - Af) (emug : mug = (-(Ip + Af)) / 2)
    (exg : xg = (-mug) / etag) :
    xg - 1 / 2 = Af / (Ip - Af) := by
  subst exg emug eetag
  field_simp
  ring

/-- One minus the electron gain at the vertex equals (Ip − 3·Af)/(2(Ip − Af)). -/
theorem vertex_offset_from_anion (Ip Af etag mug xg : ℝ) (hIp : 0 < Ip) (hAf : 0 < Af) (hne : etag ≠ 0)
    (hne1 : 2 * (Ip - Af) ≠ 0) (eetag : etag = Ip - Af) (emug : mug = (-(Ip + Af)) / 2)
    (exg : xg = (-mug) / etag) :
    1 - xg = (Ip - 3 * Af) / (2 * (Ip - Af)) := by
  subst exg emug eetag
  field_simp
  ring

end TheElectrophilicityIndexAndTheElectron
